import Mathlib

/-!
# First-order capacitance added by a thin dielectric layer on a conductor

Two perfect conductors at voltage V lie in a uniform linear dielectric of absolute permittivity e0 (not the vacuum value). A thin layer of permittivity el and thickness s replaces dielectric on a smooth metal surface. Let J = ∫(Eₙ/V)² dS over that surface, with Eₙ the normal field before coating.

Two variational bounds are taken as given. In Thomson's lower bound on the capacitance, y is the bare capacitance and w is J; the layer integral of |bare field|²/V² is replaced by its first-order value s·w. Dirichlet's upper bound on the capacitance gain is, to first order, s·J·f(t), with f(t) = e0·t² + (el − e0)(1 − t)², for a trial potential whose normal field in the layer is (1 − t)·Eₙ.

In the parallel-plate theorem, w is instead the plate separation.
-/

open Real

namespace FirstOrderCapacitanceAddedByA

/-- For parallel plates a distance w apart with a layer of thickness s on one plate, the capacitance per unit area 1/((w − s)/e0 + s/el) has derivative e0·(1 − e0/el)/w² with respect to s at s = 0. -/
theorem parallel_plate_capacitance_slope_at_zero_thickness (w e0 el : ℝ) (hw : 0 < w) (he0 : 0 < e0) (hel : 0 < el)
    (hne : (w - 0) / e0 + 0 / el ≠ 0) :
    deriv (fun s ↦ 1 / ((w - s) / e0 + s / el)) 0 = e0 * (1 - e0 / el) / w ^ 2 := by
  have hder : HasDerivAt (fun s ↦ 1 / ((w - s) / e0 + s / el)) _ 0 :=
    (hasDerivAt_const _ 1).fun_div ((((hasDerivAt_id' _).const_sub w).div_const e0).fun_add ((hasDerivAt_id' _).div_const el)) (by positivity)
  rw [hder.deriv]
  field_simp
  ring

/-- The lower-bound expression y²/(y − e0·(1 − e0/el)·s·w) has derivative e0·(1 − e0/el)·w with respect to the layer thickness s at s = 0, where w is the surface integral J. -/
theorem thomson_bound_slope_at_zero_thickness (w e0 el y : ℝ) (hw : 0 < w) (he0 : 0 < e0) (hel : 0 < el) (hy : 0 < y)
    (hne : y - e0 * (1 - e0 / el) * 0 * w ≠ 0) :
    deriv (fun s ↦ y ^ 2 / (y - e0 * (1 - e0 / el) * s * w)) 0 = e0 * (1 - e0 / el) * w := by
  have hder : HasDerivAt (fun s ↦ y ^ 2 / (y - e0 * (1 - e0 / el) * s * w)) _ 0 :=
    (hasDerivAt_const _ (y ^ 2)).fun_div ((((hasDerivAt_id' _).const_mul (e0 * (1 - e0 / el))).mul_const w).const_sub y) (by positivity)
  rw [hder.deriv]
  field_simp
  ring

/-- The coefficient f(t) of the first-order upper bound equals e0·(1 − e0/el) plus the square term el·(t − 1 + e0/el)². -/
theorem dirichlet_bound_coefficient_completed_square (e0 el t : ℝ) (he0 : 0 < e0) (hel : 0 < el) :
    e0 * t ^ 2 + (el - e0) * (1 - t) ^ 2 = e0 * (1 - e0 / el) + el * (t - 1 + e0 / el) ^ 2 := by
  field_simp
  ring

/-- At t = 0, where the trial field in the layer is the bare field, the upper-bound coefficient f(0) equals el/e0 times e0·(1 − e0/el). -/
theorem unchanged_field_coefficient_scaled_by_permittivity_ratio (e0 el : ℝ) (he0 : 0 < e0) (hel : 0 < el) :
    e0 * 0 ^ 2 + (el - e0) * (1 - 0) ^ 2 = el / e0 * e0 * (1 - e0 / el) := by
  field_simp
  ring

end FirstOrderCapacitanceAddedByA
